import Mathlib

/-!
# Sensitivity of line placement error and edge blur to Bragg and diffuse X-ray readings

X-rays scatter kinematically from many identical, coherently illuminated lines of pitch p, with independent Gaussian displacements of standard deviation σ. Each line's profile is a rectangle of width p/2 blurred by a Gaussian of standard deviation s. At odd Bragg order k (a positive real in the theorems), with scattering vector q = 2πk/p, b is the peak area above the diffuse level and cc is the diffuse height times 2π/p.

In this model b = G·D and cc = G·(1 − D), where D = exp(−q²σ²) = b/(b + cc) is the Debye–Waller factor, G = (K/k²)·exp(−q²s²), and K is a scale. Hence log(1 + cc/b) = q²σ² measures placement error, and log(k²(b + cc)) = log K − q²s² measures edge blur; log is the natural logarithm. The theorems give these expressions' first-order sensitivities to relative reading errors: a reading times the partial derivative with respect to it.
-/

open Real

namespace SensitivityOfLinePlacementErrorAnd

/-- For positive readings, cc times the derivative of log(1 + cc/b) with respect to the diffuse reading cc equals 1 − b/(b + cc), one minus the Debye–Waller factor. -/
theorem placement_log_sensitivity_to_diffuse_reading (b cc : ℝ) (hb : 0 < b) (hcc : 0 < cc) :
    cc * deriv (fun cc ↦ log (1 + cc / b)) cc = 1 - b / (b + cc) := by
  have hder : HasDerivAt (fun cc ↦ log (1 + cc / b)) _ cc :=
    (((hasDerivAt_id' _).div_const b).const_add 1).log (by positivity)
  rw [hder.deriv]
  field_simp
  ring

/-- For positive readings, b times the derivative of log(1 + cc/b) with respect to the peak area b equals −(1 − b/(b + cc)), the Debye–Waller factor minus one. -/
theorem placement_log_sensitivity_to_peak_area (b cc : ℝ) (hb : 0 < b) (hcc : 0 < cc) :
    b * deriv (fun b ↦ log (1 + cc / b)) b = -(1 - b / (b + cc)) := by
  have hder : HasDerivAt (fun b ↦ log (1 + cc / b)) _ b :=
    (((hasDerivAt_const _ cc).fun_div (hasDerivAt_id' _) (by positivity)).const_add 1).log (by positivity)
  rw [hder.deriv]
  field_simp
  ring

/-- For positive order and readings, b times the derivative of log(k²(b + cc)) with respect to the peak area b equals the Debye–Waller factor b/(b + cc). -/
theorem blur_log_sensitivity_to_peak_area (k b cc : ℝ) (hk : 0 < k) (hb : 0 < b) (hcc : 0 < cc) :
    b * deriv (fun b ↦ log (k ^ 2 * (b + cc))) b = b / (b + cc) := by
  have hder : HasDerivAt (fun b ↦ log (k ^ 2 * (b + cc))) _ b :=
    (((hasDerivAt_id' _).add_const cc).const_mul (k ^ 2)).log (by positivity)
  rw [hder.deriv]
  field_simp

/-- For positive order and readings, cc times the derivative of log(k²(b + cc)) with respect to the diffuse reading cc equals 1 − b/(b + cc), one minus the Debye–Waller factor. -/
theorem blur_log_sensitivity_to_diffuse_reading (k b cc : ℝ) (hk : 0 < k) (hb : 0 < b) (hcc : 0 < cc) :
    cc * deriv (fun cc ↦ log (k ^ 2 * (b + cc))) cc = 1 - b / (b + cc) := by
  have hder : HasDerivAt (fun cc ↦ log (k ^ 2 * (b + cc))) _ cc :=
    (((hasDerivAt_id' _).const_add b).const_mul (k ^ 2)).log (by positivity)
  rw [hder.deriv]
  field_simp
  ring

end SensitivityOfLinePlacementErrorAnd
